import Mathlib

/-!
# Floor-to-mouth flux ratio of a neutral dopant in a deep cylindrical hole

A neutral dopant enters a cylindrical hole of depth H and diameter d, sticking to wall and floor with constant probability s. The premises are steady molecular flow, uniform temperature, diffuse re-emission, H ≫ d and s ≪ 1. Depth z runs from the mouth (0) to the floor (H). Gas of density n(z) and mean speed v strikes surfaces with flux nv/4 and moves axially with flux −D·dn/dz, where D = vd/3 is Knudsen's coefficient. The floor-to-mouth ratio of striking fluxes is therefore n(H)/n(0).

With wall area per unit volume 4/d, diffusion balancing wall loss gives d²n/dz² = k²n, where k = √(3s)/d. Including floor uptake, n(z) = n(H)[cosh k(H−z) + b·sinh k(H−z)], with b = √(3s)/4. The dimensionless depth is p = kH. Wrongly taking the area per volume as 2/d replaces k and b by kw = √(3s/2)/d and bw = √(6s)/4.
-/

open Real

namespace FloorToMouthFluxRatioOf

/-- With D = vd/3, the coefficient (sv/4)/D in the floor condition dn/dz = −[(sv/4)/D]·n equals 3s/(4d). -/
theorem floor_condition_coefficient (s d v D : ℝ) (hs : 0 < s) (hd : 0 < d) (hv : 0 < v) (eD : D = v * d / 3) :
    s * v / 4 / D = 3 * s / (4 * d) := by
  subst eD
  field_simp

/-- For the wrong profile cosh kw(H−z) + bw·sinh kw(H−z), which comes from a wall area per volume of 2/d, the value at the floor divided by the value at the mouth is 1/(cosh(kw·H) + bw·sinh(kw·H)). -/
theorem floor_to_mouth_ratio_of_wrong_profile (s H d bw kw : ℝ) (hs : 0 < s) (hH : 0 < H) (hd : 0 < d)
    (hne : cosh (√(3 * s / 2) / d * (H - 0)) + √(6 * s) / 4 * sinh (√(3 * s / 2) / d * (H - 0)) ≠ 0)
    (ebw : bw = √(6 * s) / 4) (ekw : kw = √(3 * s / 2) / d) :
    (cosh (√(3 * s / 2) / d * (H - H)) + √(6 * s) / 4 * sinh (√(3 * s / 2) / d * (H - H))) / (cosh (√(3 * s / 2) / d * (H - 0)) + √(6 * s) / 4 * sinh (√(3 * s / 2) / d * (H - 0))) = 1 / (cosh (kw * H) + bw * sinh (kw * H)) := by
  subst ekw ebw
  norm_num

/-- The wall area per unit depth, πd, divided by the volume per unit depth, the z-derivative of πd²z/4, equals 4/d. -/
theorem wall_area_per_volume_eq_four_div_diameter (d z : ℝ) (hd : 0 < d) (hz : 0 < z) (hne : deriv (fun z ↦ π * d ^ 2 * z / 4) z ≠ 0) :
    π * d / deriv (fun z ↦ π * d ^ 2 * z / 4) z = 4 / d := by
  have hder : HasDerivAt (fun z ↦ π * d ^ 2 * z / 4) _ z :=
    ((hasDerivAt_id' _).const_mul (π * d ^ 2)).div_const 4
  rw [hder.deriv]
  field_simp

/-- With k = √(3s)/d, the value 3s/(4dk) that the floor condition requires of the sinh coefficient equals b = √(3s)/4. -/
theorem sinh_coefficient_from_floor_condition (s d b k : ℝ) (hs : 0 < s) (hd : 0 < d) (eb : b = √(3 * s) / 4) (ek : k = √(3 * s) / d) :
    3 * s / (4 * d * k) = b := by
  subst ek eb
  grind

/-- For the correct profile cosh k(H−z) + b·sinh k(H−z), the value at the floor divided by the value at the mouth is 1/(cosh p + b·sinh p), with p = √(3s)·H/d. -/
theorem floor_to_mouth_ratio_of_correct_profile (s H d b p : ℝ) (hs : 0 < s) (hH : 0 < H) (hd : 0 < d)
    (hne : cosh (√(3 * s) / d * (H - 0)) + √(3 * s) / 4 * sinh (√(3 * s) / d * (H - 0)) ≠ 0)
    (eb : b = √(3 * s) / 4) (ep : p = √(3 * s) * H / d) :
    (cosh (√(3 * s) / d * (H - H)) + √(3 * s) / 4 * sinh (√(3 * s) / d * (H - H))) / (cosh (√(3 * s) / d * (H - 0)) + √(3 * s) / 4 * sinh (√(3 * s) / d * (H - 0))) = 1 / (cosh p + b * sinh p) := by
  subst ep eb
  simp
  ring

/-- The dimensionless depth kw·H of the wrong profile equals the correct dimensionless depth p divided by √2. -/
theorem wrong_dimensionless_depth_eq_correct_div_sqrt_two (s H d kw p : ℝ) (hs : 0 < s) (hH : 0 < H) (hd : 0 < d) (ekw : kw = √(3 * s / 2) / d)
    (ep : p = √(3 * s) * H / d) :
    kw * H = p / √2 := by
  subst ep ekw
  simp
  ring

end FloorToMouthFluxRatioOf
